import Mathlib

/-!
# Two derivatives for the crossovers in coating a slot from a central hole

A self-limiting precursor coats both faces of a slot of constant height H outward from a cylindrical hole of radius a. The premises are Knudsen diffusion, irreversible adsorption with a sharp front at radius R, constant gas density in the hole, and negligible gas storage in the slot. The required dose is a diffusion term plus a term for the resistance of the slot mouth.

The ratio of radial to straight-slot diffusion dose at equal depth is ∫₀¹ 2v h(v(R − a)/a) dv, with h(s) = (1 + s) log(1 + s)/s. The argument s is a depth into the slot divided by a.

The symbol rho denotes the squared radius ratio (R/a)². The mouth and diffusion terms are equal where rho log(rho)/(2(rho − 1)) = 8H/(3a) + 1/2. Throughout, log is the natural logarithm.
-/

open Real

namespace TwoDerivativesForTheCrossoversIn

/-- For s > 0, the function h(s) = (1 + s) log(1 + s)/s in the integral for the ratio of radial to straight-slot diffusion dose has derivative (s − log(1 + s))/s² with respect to s. -/
theorem deriv_dose_ratio_kernel (s : ℝ) (hs : 0 < s) :
    deriv (fun s ↦ (1 + s) * log (1 + s) / s) s = (s - log (1 + s)) / s ^ 2 := by
  have hder : HasDerivAt (fun s ↦ (1 + s) * log (1 + s) / s) _ s :=
    (((hasDerivAt_id' _).const_add 1).fun_mul (((hasDerivAt_id' _).const_add 1).log (by positivity))).fun_div (hasDerivAt_id' _) (by positivity)
  rw [hder.deriv]
  field_simp
  ring

/-- For a squared radius ratio rho > 0 with rho ≠ 1, the left side rho log(rho)/(2(rho − 1)) of the condition for equal mouth and diffusion doses has derivative (rho − 1 − log(rho))/(2(rho − 1)²) with respect to rho. -/
theorem deriv_mouth_diffusion_crossover_function (rho : ℝ) (hrho : 0 < rho) (hne : 2 * (rho - 1) ≠ 0) (hne1 : 2 * (rho - 1) ^ 2 ≠ 0) :
    deriv (fun rho ↦ rho * log rho / (2 * (rho - 1))) rho = (rho - 1 - log rho) / (2 * (rho - 1) ^ 2) := by
  have hder : HasDerivAt (fun rho ↦ rho * log rho / (2 * (rho - 1))) _ rho :=
    ((hasDerivAt_id' _).fun_mul ((hasDerivAt_id' _).log (by positivity))).fun_div (((hasDerivAt_id' _).sub_const 1).const_mul 2) hne
  rw [hder.deriv]
  field_simp
  ring

end TwoDerivativesForTheCrossoversIn
